import Mathlib

/-!
# Local order of polyphotolysis with incomplete esterification

Each ballast molecule has n hydroxyl groups, each esterified independently with diazonaphthoquinone (DNQ) with probability x. During exposure each DNQ group survives independently with probability m, and u = 1 − m is the photolysed fraction. A molecule is taken to inhibit dissolution as long as it carries at least one intact DNQ group. The fraction of all molecules without intact DNQ is then (1 − x·m)ⁿ, which includes the molecules that were never esterified. The local order of a fraction is the derivative of its logarithm with respect to ln(1 − m) at fixed n and x, that is, −(1 − m) times the derivative with respect to m. For (1 − x·m)ⁿ it is n·x·(1 − m)/(1 − x·m), or n·x·u/(1 − x + x·u) in terms of u.
-/

open Real

namespace LocalOrderOfPolyphotolysisWithIncomplete

/-- For three hydroxyl groups, (1 − x·m)³ − (1 − x)³ is the fraction of all molecules that started with at least one DNQ ester and have none intact. Its local order is 3·x·(1 − m)·(1 − x·m)² divided by this fraction. -/
theorem local_order_excluding_unesterified_three_hydroxyls (x m : ℝ) (hx : 0 < x) (hm : 0 < m) (hne : (1 - x * m) ^ 3 - (1 - x) ^ 3 ≠ 0) :
    (-(1 - m)) * deriv (fun m ↦ log ((1 - x * m) ^ 3 - (1 - x) ^ 3)) m = 3 * x * (1 - m) * (1 - x * m) ^ 2 / ((1 - x * m) ^ 3 - (1 - x) ^ 3) := by
  have hder : HasDerivAt (fun m ↦ log ((1 - x * m) ^ 3 - (1 - x) ^ 3)) _ m :=
    (((((hasDerivAt_id' _).const_mul x).const_sub 1).fun_pow 3).sub_const ((1 - x) ^ 3)).log hne
  rw [hder.deriv]
  ring

/-- The local order of the fraction of all molecules without intact DNQ differs from the number of hydroxyl groups n by n·(1 − x)/(1 − x·m). -/
theorem hydroxyl_number_sub_local_order (x m n : ℝ) (hx : 0 < x) (hm : 0 < m) (hn : 0 < n) (hne : 1 - x * m ≠ 0) :
    n - n * x * (1 - m) / (1 - x * m) = n * (1 - x) / (1 - x * m) := by
  field_simp
  ring

/-- The derivative of the local order n·x·u/(1 − x + x·u) with respect to the photolysed fraction u is n·x·(1 − x)/(1 − x + x·u)². -/
theorem deriv_local_order_wrt_photolysed_fraction (x u n : ℝ) (hx : 0 < x) (hu : 0 < u) (hn : 0 < n) (hne : 1 - x + x * u ≠ 0)
    (hne1 : (1 - x + x * u) ^ 2 ≠ 0) :
    deriv (fun u ↦ n * x * u / (1 - x + x * u)) u = n * x * (1 - x) / (1 - x + x * u) ^ 2 := by
  have hder : HasDerivAt (fun u ↦ n * x * u / (1 - x + x * u)) _ u :=
    ((hasDerivAt_id' _).const_mul (n * x)).fun_div (((hasDerivAt_id' _).const_mul x).const_add (1 - x)) hne
  rw [hder.deriv]
  ring

end LocalOrderOfPolyphotolysisWithIncomplete
